import Mathlib

/-!
# Interstitial supersaturation and dopant diffusion beneath an emitter

In a crystal, a donor diffuses inward from the surface as neutral donor–interstitial pairs, which release self-interstitials when they dissociate. In the emitter, vacancies and sinks are neglected, and free interstitials are at equilibrium at the surface. The ratio of D·C (diffusivity times concentration) for pairs to D·C for free interstitials is taken as rr·exp(−x), where rr is its surface value and x is the depth in units of the decay length of this ratio. The free-interstitial concentration over its equilibrium value is then (1 + rr)/(1 + rr·exp(−x)).

A second, dilute dopant lies in a buried layer below the emitter. There, ss is the interstitial concentration over its equilibrium value, and 1/ss is the same ratio for vacancies. ff is the interstitial-mediated fraction of this dopant's diffusivity at defect equilibrium.
-/

open Real

namespace InterstitialSupersaturationAndDopantDiffusionBeneath

/-- For the exponential profile, the depth derivatives of the free-interstitial term and the pair term add up to zero. The outward flux of free interstitials thus balances the inward flux of pairs. -/
theorem free_interstitial_and_pair_gradients_cancel (rr x : ℝ) (hrr : 0 < rr) (hx : 0 < x) :
    deriv (fun x ↦ (1 + rr) / (1 + rr * exp (-x))) x + deriv (fun x ↦ (1 + rr) / (1 + rr * exp (-x)) * (rr * exp (-x))) x = 0 := by
  have hder1 : HasDerivAt (fun x ↦ (1 + rr) / (1 + rr * exp (-x))) _ x :=
    (hasDerivAt_const _ (1 + rr)).fun_div (((hasDerivAt_id' _).fun_neg.exp.const_mul rr).const_add 1) (by positivity)
  have hder2 : HasDerivAt (fun x ↦ (1 + rr) / (1 + rr * exp (-x)) * (rr * exp (-x))) _ x :=
    ((hasDerivAt_const _ (1 + rr)).fun_div (((hasDerivAt_id' _).fun_neg.exp.const_mul rr).const_add 1) (by positivity)).fun_mul ((hasDerivAt_id' _).fun_neg.exp.const_mul rr)
  rw [hder1.deriv, hder2.deriv]
  field_simp
  ring

/-- The relative change of the buried dopant's diffusivity from its value at defect equilibrium equals (ss − 1)·((1 + ss)·ff − 1)/ss. -/
theorem relative_diffusivity_change_factored (ss ff : ℝ) (hss : 0 < ss) (hff : 0 < ff) :
    ff * ss + (1 - ff) / ss - 1 = (ss - 1) * ((1 + ss) * ff - 1) / ss := by
  field_simp
  ring

end InterstitialSupersaturationAndDopantDiffusionBeneath
